import Mathlib

/-!
# Flux dependence of Hofstadter spectral moments and high-temperature magnetisation

Non-interacting spinless electrons of charge −e hop with amplitude t on a square or honeycomb lattice in a perpendicular field B. With plaquette area S, g = eBS/ħ is the flux phase. An even moment per site, ⟨Hⁿ⟩/tⁿ, sums exp(iga) over closed n-step walks enclosing a signed area of a plaquettes; the walk counts are taken as given. cs4 and cs6 are these moments for n = 4, 6 on the square lattice, ch6 and ch8 for n = 6, 8 on the honeycomb lattice. There H² = t²(3 + K), with K the hopping within one sublattice, ⟨K⟩ = 0, ⟨K²⟩ = 6, K3 = ⟨K³⟩ and K4 = ⟨K⁴⟩.

With x = t/(k_B T), the square lattice's leading high-temperature magnetisation per site, in units of eSt/ħ, is −w(1 − 6w)x³ sin(g)/3, where w = p(1 − p), p = 1/(1 + exp(−μ/(k_B T))), and chemical potential μ = 0 means half filling.
-/

open Real

namespace FluxDependenceOfHofstadterSpectralMoments

/-- On the square lattice, the contributions of the closed four-step walks, 6 + 6 along a single axis, 4·2·2 from other walks of zero area and 2·2·2 cos g from walks round a plaquette, add up to cs4 = 28 + 8 cos g. -/
theorem square_four_step_contributions_sum (g cs4 : ℝ) (ecs4 : cs4 = 28 + 8 * cos g) :
    6 + 6 + 4 * 2 * 2 + 2 * 2 * 2 * cos g = cs4 := by
  subst ecs4
  ring

/-- On the square lattice, the 20 + 20 closed six-step walks along a single axis, plus twice the contribution of the walks with two vertical and four horizontal steps, add up to cs6 = 232 + 144 cos g + 24 cos 2g. -/
theorem square_six_step_contributions_sum (g cs6 : ℝ) (ecs6 : cs6 = 232 + 144 * cos g + 24 * cos (2 * g)) :
    20 + 20 + 2 * (6 * 12 + 6 * 12 * cos g + 3 * (8 + 4 * cos (2 * g))) = cs6 := by
  subst ecs6
  ring

/-- With ⟨K²⟩ = 6 and K3 = 6 + 6 cos g, the expansion 27 + 9⟨K²⟩ + K3 of the sixth honeycomb moment equals ch6 = 87 + 6 cos g. -/
theorem honeycomb_sixth_moment_from_sublattice_moments (g K3 ch6 : ℝ) (eK3 : K3 = 6 + 6 * cos g) (ech6 : ch6 = 87 + 6 * cos g) :
    27 + 9 * 6 + K3 = ch6 := by
  subst ech6 eK3
  ring

/-- With ⟨K²⟩ = 6, K3 = 6 + 6 cos g and K4 = 66 + 24 cos g, the expansion 81 + 54⟨K²⟩ + 12·K3 + K4 of the eighth honeycomb moment equals ch8 = 543 + 96 cos g. -/
theorem honeycomb_eighth_moment_from_sublattice_moments (g K3 K4 ch8 : ℝ) (eK3 : K3 = 6 + 6 * cos g) (eK4 : K4 = 66 + 24 * cos g)
    (ech8 : ch8 = 543 + 96 * cos g) :
    81 + 54 * 6 + 12 * K3 + K4 = ch8 := by
  subst ech8 eK4 eK3
  ring

/-- At half filling (μ = 0), the leading high-temperature term −w(1 − 6w)x³ sin(g)/3 of the square-lattice magnetisation equals x³ sin(g)/24, in units of eSt/ħ. -/
theorem square_leading_magnetisation_term_at_half_filling (g x : ℝ) (hx : 0 < x) :
    (-(1 / (1 + exp (-0)) * (1 - 1 / (1 + exp (-0))) * (1 - 6 * (1 / (1 + exp (-0)) * (1 - 1 / (1 + exp (-0))))))) * x ^ 3 * sin g / 3 = x ^ 3 * sin g / 24 := by
  simp
  ring

end FluxDependenceOfHofstadterSpectralMoments
